import Mathlib

/-!
# Allan variance of a thermal flow sensor with white, flicker and random-walk noise

A thermal flow sensor is held at zero flow. Its output, calibrated as a flow velocity, is modelled as a constant offset plus three independent zero-mean Gaussian noises, with no deterministic drift. The two-sided spectral density at frequency f is Ns² + Bs²/(2π|f|) + Ks²/(2πf)². The positive coefficients Ns, Bs and Ks measure white noise, flicker bias instability and bias random walk, respectively.

The Allan variance s² is half the ensemble mean of the squared difference between the output's averages over two adjacent blocks, each of duration ts (the averaging time). For this spectrum it is

s²(ts) = Ns²/ts + (2 log 2/π)·Bs² + Ks²·ts/3,

where log is the natural logarithm. The theorems take this expression as given.
-/

open Real

namespace AllanVarianceOfAThermalFlow

/-- Twice the Allan variance at averaging time 2·ts, minus the Allan variance at ts, equals (2 log 2/π)·Bs² + Ks²·ts. The white-noise term cancels. -/
theorem allan_variance_doubling_identity (Ns Ks Bs ts : ℝ) (hNs : 0 < Ns) (hKs : 0 < Ks) (hBs : 0 < Bs) (hts : 0 < ts) :
    2 * (Ns ^ 2 / (2 * ts) + 2 * log 2 / π * Bs ^ 2 + Ks ^ 2 * 2 * ts / 3) - (Ns ^ 2 / ts + 2 * log 2 / π * Bs ^ 2 + Ks ^ 2 * ts / 3) = 2 * log 2 / π * Bs ^ 2 + Ks ^ 2 * ts := by
  ring

/-- The derivative of the Allan variance with respect to the averaging time vanishes at ts = √3·Ns/Ks. -/
theorem allan_variance_stationary_averaging_time (Ns Ks Bs : ℝ) (hNs : 0 < Ns) (hKs : 0 < Ks) (hBs : 0 < Bs) :
    deriv (fun ts ↦ Ns ^ 2 / ts + 2 * log 2 / π * Bs ^ 2 + Ks ^ 2 * ts / 3) (√3 * Ns / Ks) = 0 := by
  have hder : HasDerivAt (fun ts ↦ Ns ^ 2 / ts + 2 * log 2 / π * Bs ^ 2 + Ks ^ 2 * ts / 3) _ (√3 * Ns / Ks) :=
    (((hasDerivAt_const _ (Ns ^ 2)).fun_div (hasDerivAt_id' _) (by positivity)).add_const (2 * log 2 / π * Bs ^ 2)).fun_add (((hasDerivAt_id' _).const_mul (Ks ^ 2)).div_const 3)
  rw [hder.deriv]
  field_simp
  rw [Real.sq_sqrt (by positivity)]
  ring

/-- At the averaging time √3·Ns/Ks, the Allan variance equals the flicker term (2 log 2/π)·Bs² plus 2·Ns·Ks/√3. -/
theorem allan_variance_at_stationary_averaging_time (Ns Ks Bs : ℝ) (hNs : 0 < Ns) (hKs : 0 < Ks) (hBs : 0 < Bs) :
    Ns ^ 2 / (√3 * Ns / Ks) + 2 * log 2 / π * Bs ^ 2 + Ks ^ 2 * (√3 * Ns / Ks) / 3 = 2 * log 2 / π * Bs ^ 2 + 2 * Ns * Ks / √3 := by
  field_simp
  rw [Real.sq_sqrt (by positivity)]
  ring

end AllanVarianceOfAThermalFlow
